import Mathlib

/-!
# Lorentzian broadening of a Drude dc conductivity

In a Kubo–Greenwood calculation of the conductivity, the delta function of each transition is replaced by a Lorentzian. The occupation difference is divided by the transition energy, and the true conductivity is a Drude peak centred at zero photon energy. The half-width at half maximum of this peak is g = ħ/τ, where τ is the decay time of the current. The photon energy is x, and b is the half-width at half maximum of the Lorentzian, in energy. In an infinite system, the computed dc conductivity is then 1/(1 + b/g) times the true one. Two calculations with different broadening have the Lorentzian half-widths b1 and b2; in `conductivity_line_intercept` alone, b1 and b2 are these half-widths divided by g. Conductivities are in units of the true dc conductivity, and inverse conductivities in units of its inverse.
-/

open Real

namespace LorentzianBroadeningOfADrudeDc

/-- For g different from b, the product of the Drude factor 1/(x² + g²) and the Lorentzian factor 1/(x² + b²) separates into partial fractions. -/
theorem drude_lorentzian_partial_fractions (x g b : ℝ) (hg : 0 < g) (hb : 0 < b) (hne : (x ^ 2 + g ^ 2) * (x ^ 2 + b ^ 2) ≠ 0)
    (hne1 : g ^ 2 - b ^ 2 ≠ 0) (hne2 : x ^ 2 + b ^ 2 ≠ 0) (hne3 : x ^ 2 + g ^ 2 ≠ 0) :
    1 / ((x ^ 2 + g ^ 2) * (x ^ 2 + b ^ 2)) = (1 / (x ^ 2 + b ^ 2) - 1 / (x ^ 2 + g ^ 2)) / (g ^ 2 - b ^ 2) := by
  field_simp
  ring

/-- The straight line through the inverse dc conductivities 1 + b1/g at half-width b1 and 1 + b2/g at half-width b2 has the value 1 at zero broadening, which is the true inverse conductivity. -/
theorem inverse_conductivity_line_intercept (g b1 b2 : ℝ) (hg : 0 < g) (hb1 : 0 < b1) (hb2 : 0 < b2) (hne : b2 - b1 ≠ 0) :
    (b2 * (1 + b1 / g) - b1 * (1 + b2 / g)) / (b2 - b1) = 1 := by
  field_simp
  ring

/-- Take the inverse dc conductivity at b2 minus that at b1, and divide it by the difference "b2 times the inverse conductivity at b1, minus b1 times the inverse conductivity at b2". If this divisor is not zero, the result is 1/g, the decay time of the current divided by ħ. -/
theorem inverse_drude_width_from_two_broadenings (g b1 b2 : ℝ) (hg : 0 < g) (hb1 : 0 < b1) (hb2 : 0 < b2)
    (hne : b2 * (1 + b1 / g) - b1 * (1 + b2 / g) ≠ 0) :
    (1 + b2 / g - (1 + b1 / g)) / (b2 * (1 + b1 / g) - b1 * (1 + b2 / g)) = 1 / g := by
  grind

/-- The straight line through the dc conductivities 1/(1 + b1) at b1 and 1/(1 + b2) at b2, with both half-widths in units of g, has the value 1 − b1·b2/((1 + b1)(1 + b2)) at zero broadening. -/
theorem conductivity_line_intercept (b1 b2 : ℝ) (hb1 : 0 < b1) (hb2 : 0 < b2) (hne : b2 - b1 ≠ 0) :
    (b2 / (1 + b1) - b1 / (1 + b2)) / (b2 - b1) = 1 - b1 * b2 / ((1 + b1) * (1 + b2)) := by
  field_simp
  ring

end LorentzianBroadeningOfADrudeDc
